import Mathlib

/-!
# Oxygen adsorption and the temperature slope of a melt's surface tension

Oxygen from a dilute melt adsorbs on equivalent, non-interacting surface sites, Gs moles per unit area. Rg is the gas constant, T the temperature and a the dissolved oxygen's activity; Ha and Sa are the constant standard adsorption enthalpy and entropy per mole of atoms. With uT = a·exp(Sa/Rg − Ha/(Rg·T)), the Langmuir coverage is qT = uT/(1+uT). The surface tension is taken as γ = ga + gb·T − Rg·T·Gs·ln(1+uT), where ga + gb·T is the oxygen-free value. The expression called slope is gb + Rg·Gs·f(u), where u stands for uT, hh = −Ha/(Rg·T) and f(u) = hh·u/(1+u) − ln(1+u). In equilibrium with gas at O₂ partial pressure p, the activity is aT = L0·√p·exp(−Hd/(Rg·T)), with Hd the constant dissolution enthalpy per mole of oxygen atoms and L0 a constant prefactor.
-/

open Real

namespace OxygenAdsorptionAndTheTemperatureSlope

/-- At fixed temperature, a·∂γ/∂a = −Rg·T·Gs·qT. This is the Gibbs adsorption equation with the oxygen surface excess Gs·qT. -/
theorem surface_tension_obeys_gibbs_adsorption (Rg T Gs a Ha Sa ga gb uT qT : ℝ) (hRg : 0 < Rg) (hT : 0 < T) (hGs : 0 < Gs) (ha : 0 < a)
    (euT : uT = a * exp (Sa / Rg - Ha / (Rg * T))) (eqT : qT = uT / (1 + uT)) :
    a * deriv (fun a ↦ ga + gb * T - Rg * T * Gs * log (1 + a * exp (Sa / Rg - Ha / (Rg * T)))) a = (-Rg) * T * Gs * qT := by
  subst eqT euT
  have hder : HasDerivAt (fun a ↦ ga + gb * T - Rg * T * Gs * log (1 + a * exp (Sa / Rg - Ha / (Rg * T)))) _ a :=
    (((((hasDerivAt_id' _).mul_const (exp (Sa / Rg - Ha / (Rg * T)))).const_add 1).log (by positivity)).const_mul (Rg * T * Gs)).const_sub (ga + gb * T)
  rw [hder.deriv]
  ring

/-- At fixed activity, uT, the product of the adsorption constant and the activity, has the temperature derivative uT·Ha/(Rg·T²). -/
theorem temperature_derivative_of_adsorption_constant_times_activity (Rg T a Ha Sa uT : ℝ) (hRg : 0 < Rg) (hT : 0 < T) (ha : 0 < a)
    (euT : uT = a * exp (Sa / Rg - Ha / (Rg * T))) :
    deriv (fun T ↦ a * exp (Sa / Rg - Ha / (Rg * T))) T = uT * Ha / (Rg * T ^ 2) := by
  subst euT
  have hder : HasDerivAt (fun T ↦ a * exp (Sa / Rg - Ha / (Rg * T))) _ T :=
    (((hasDerivAt_const _ Ha).fun_div ((hasDerivAt_id' _).const_mul Rg) (by positivity)).const_sub (Sa / Rg)).exp.const_mul a
  rw [hder.deriv]
  field_simp
  ring

/-- At fixed activity, the Langmuir coverage has the temperature derivative qT·(1 − qT)·Ha/(Rg·T²). -/
theorem temperature_derivative_of_coverage (Rg T a Ha Sa uT qT : ℝ) (hRg : 0 < Rg) (hT : 0 < T) (ha : 0 < a)
    (euT : uT = a * exp (Sa / Rg - Ha / (Rg * T))) (eqT : qT = uT / (1 + uT)) :
    deriv (fun T ↦ a * exp (Sa / Rg - Ha / (Rg * T)) / (1 + a * exp (Sa / Rg - Ha / (Rg * T)))) T = qT * (1 - qT) * Ha / (Rg * T ^ 2) := by
  subst eqT euT
  have hder : HasDerivAt (fun T ↦ a * exp (Sa / Rg - Ha / (Rg * T)) / (1 + a * exp (Sa / Rg - Ha / (Rg * T)))) _ T :=
    ((((hasDerivAt_const _ Ha).fun_div ((hasDerivAt_id' _).const_mul Rg) (by positivity)).const_sub (Sa / Rg)).exp.const_mul a).fun_div (((((hasDerivAt_const _ Ha).fun_div ((hasDerivAt_id' _).const_mul Rg) (by positivity)).const_sub (Sa / Rg)).exp.const_mul a).const_add 1) (by positivity)
  rw [hder.deriv]
  field_simp
  ring

/-- At fixed activity, the temperature derivative of the surface tension is gb − Rg·Gs·ln(1 + uT) − Gs·Ha·qT/T. -/
theorem surface_tension_slope_at_fixed_activity (Rg T Gs a Ha Sa ga gb uT qT slope : ℝ) (hRg : 0 < Rg) (hT : 0 < T) (hGs : 0 < Gs)
    (ha : 0 < a) (euT : uT = a * exp (Sa / Rg - Ha / (Rg * T))) (eqT : qT = uT / (1 + uT))
    (eslope : slope = gb - Rg * Gs * log (1 + uT) - Gs * Ha * qT / T) :
    deriv (fun T ↦ ga + gb * T - Rg * T * Gs * log (1 + a * exp (Sa / Rg - Ha / (Rg * T)))) T = slope := by
  subst eslope eqT euT
  have hder : HasDerivAt (fun T ↦ ga + gb * T - Rg * T * Gs * log (1 + a * exp (Sa / Rg - Ha / (Rg * T)))) _ T :=
    (((hasDerivAt_id' _).const_mul gb).const_add ga).fun_sub ((((hasDerivAt_id' _).const_mul Rg).mul_const Gs).fun_mul ((((((hasDerivAt_const _ Ha).fun_div ((hasDerivAt_id' _).const_mul Rg) (by positivity)).const_sub (Sa / Rg)).exp.const_mul a).const_add 1).log (by positivity)))
  rw [hder.deriv]
  field_simp
  ring

/-- For exothermic adsorption (hh > 0) and u > 0, the dimensionless oxygen contribution f(u) to the slope has the derivative df/du = (hh − 1 − u)/(1 + u)². -/
theorem derivative_of_oxygen_contribution_to_slope (u hh : ℝ) (hu : 0 < u) (hhh : 0 < hh) :
    deriv (fun u ↦ hh * u / (1 + u) - log (1 + u)) u = (hh - 1 - u) / (1 + u) ^ 2 := by
  have hder : HasDerivAt (fun u ↦ hh * u / (1 + u) - log (1 + u)) _ u :=
    (((hasDerivAt_id' _).const_mul hh).fun_div ((hasDerivAt_id' _).const_add 1) (by positivity)).fun_sub (((hasDerivAt_id' _).const_add 1).log (by positivity))
  rw [hder.deriv]
  field_simp
  ring

/-- For hh > 0, the function f takes the value hh − 1 − ln hh at u = hh − 1. -/
theorem oxygen_contribution_at_hh_minus_one (hh : ℝ) (hhh : 0 < hh) (hne : 1 + (hh - 1) ≠ 0) :
    hh * (hh - 1) / (1 + (hh - 1)) - log (1 + (hh - 1)) = hh - 1 - log hh := by
  field_simp
  ring

/-- At fixed oxygen partial pressure, the temperature derivative of the surface tension is gb − Rg·Gs·ln(1 + uT) − Gs·(Ha + Hd)·qT/T, with uT and qT evaluated at the activity aT set by the gas. -/
theorem surface_tension_slope_at_fixed_oxygen_pressure (Rg T Gs L0 p Ha Sa Hd ga gb aT : ℝ) (hRg : 0 < Rg) (hT : 0 < T) (hGs : 0 < Gs)
    (hL0 : 0 < L0) (hp : 0 < p) (eaT : aT = L0 * √p * exp ((-Hd) / (Rg * T))) :
    deriv (fun T ↦ ga + gb * T - Rg * T * Gs * log (1 + L0 * √p * exp ((-Hd) / (Rg * T)) * exp (Sa / Rg - Ha / (Rg * T)))) T = gb - Rg * Gs * log (1 + aT * exp (Sa / Rg - Ha / (Rg * T))) - Gs * (Ha + Hd) * (aT * exp (Sa / Rg - Ha / (Rg * T)) / (1 + aT * exp (Sa / Rg - Ha / (Rg * T)))) / T := by
  subst eaT
  have hder : HasDerivAt (fun T ↦ ga + gb * T - Rg * T * Gs * log (1 + L0 * √p * exp ((-Hd) / (Rg * T)) * exp (Sa / Rg - Ha / (Rg * T)))) _ T :=
    (((hasDerivAt_id' _).const_mul gb).const_add ga).fun_sub ((((hasDerivAt_id' _).const_mul Rg).mul_const Gs).fun_mul ((((((hasDerivAt_const _ (-Hd)).fun_div ((hasDerivAt_id' _).const_mul Rg) (by positivity)).exp.const_mul (L0 * √p)).fun_mul (((hasDerivAt_const _ Ha).fun_div ((hasDerivAt_id' _).const_mul Rg) (by positivity)).const_sub (Sa / Rg)).exp).const_add 1).log (by positivity)))
  rw [hder.deriv]
  field_simp
  ring

end OxygenAdsorptionAndTheTemperatureSlope
